import Mathlib

/-!
# Parallel and serial etch rates of SiGe as functions of composition

Si₁₋ₓGeₓ is etched atom by atom. Each atom has m backing neighbours, each independently Ge with probability xs, the bulk Ge fraction. An exposed atom with n Ge neighbours is removed with rate constant k = k₀·fsⁿ, so fs is the rate factor per Ge neighbour. Relative to pure Si, the rate is R_par = (1−xs+xs·fs)ᵐ for parallel removal (exposed atoms have the bulk distribution of neighbours) and R_ser = 1/(1−xs+xs/fs)ᵐ for serial removal (a column's atoms leave one after another). In a master-equation model, each newly exposed atom draws its neighbours afresh from the bulk distribution, and a renewal process redraws them at rate γ, with gs = γ/k₀. The stationary relative rate is then R = 1/⟨u⟩−gs, where u = 1/(k/k₀+gs) and ⟨…⟩ averages over the bulk distribution.
-/

open Real

namespace ParallelAndSerialEtchRatesOf

/-- For three backing neighbours, the ratio R_par/R_ser equals [1 + xs(1 − xs)(fs − 1)²/fs]³. -/
theorem parallel_to_serial_rate_ratio_three_neighbours (xs fs : ℝ) (hxs : 0 < xs) (hfs : 0 < fs) (hne : 1 / (1 - xs + xs / fs) ^ 3 ≠ 0)
    (hne1 : (1 - xs + xs / fs) ^ 3 ≠ 0) :
    (1 - xs + xs * fs) ^ 3 / (1 / (1 - xs + xs / fs) ^ 3) = (1 + xs * (1 - xs) * (fs - 1) ^ 2 / fs) ^ 3 := by
  field_simp
  ring

/-- At xs = 1/2, the product (1 − xs + xs·fs)(1 − xs + xs/fs), whose mth power is R_par/R_ser, equals (1 + fs)²/(4fs). -/
theorem rate_ratio_base_at_half_germanium (fs : ℝ) (hfs : 0 < fs) :
    (1 - 1 / 2 + 1 / 2 * fs) * (1 - 1 / 2 + 1 / 2 / fs) = (1 + fs) ^ 2 / (4 * fs) := by
  field_simp
  ring

/-- For two backing neighbours and no renewal (gs = 0), the stationary rate 1/⟨u⟩ − gs equals the serial rate 1/(1 − xs + xs/fs)². -/
theorem stationary_rate_without_renewal_eq_serial_rate_two_neighbours (xs fs : ℝ) (hxs : 0 < xs) (hfs : 0 < fs)
    (hne : (1 - xs) ^ 2 / (1 + 0) + 2 * xs * (1 - xs) / (fs + 0) + xs ^ 2 / (fs ^ 2 + 0) ≠ 0)
    (hne1 : fs + 0 ≠ 0) (hne2 : fs ^ 2 + 0 ≠ 0) (hne3 : (1 - xs + xs / fs) ^ 2 ≠ 0) :
    1 / ((1 - xs) ^ 2 / (1 + 0) + 2 * xs * (1 - xs) / (fs + 0) + xs ^ 2 / (fs ^ 2 + 0)) - 0 = 1 / (1 - xs + xs / fs) ^ 2 := by
  ring

/-- Normalising the serial-state weights of a backing position, xs/fs for Ge and 1 − xs for Si, gives the Ge fraction xs/(xs + (1 − xs)fs). -/
theorem serial_germanium_fraction_from_normalised_weights (xs fs : ℝ) (hxs : 0 < xs) (hfs : 0 < fs) (hne : 1 - xs + xs / fs ≠ 0)
    (hne1 : xs + (1 - xs) * fs ≠ 0) :
    xs / fs / (1 - xs + xs / fs) = xs / (xs + (1 - xs) * fs) := by
  field_simp
  ring

/-- At the serial-state Ge fraction y = xs/(xs + (1 − xs)fs), the parallel rate factor per neighbour, 1 − y + y·fs, equals the serial factor 1/(1 − xs + xs/fs). -/
theorem parallel_factor_at_serial_fraction_eq_serial_factor (xs fs : ℝ) (hxs : 0 < xs) (hfs : 0 < fs) (hne : xs + (1 - xs) * fs ≠ 0)
    (hne1 : 1 - xs + xs / fs ≠ 0) :
    1 - xs / (xs + (1 - xs) * fs) + xs / (xs + (1 - xs) * fs) * fs = 1 / (1 - xs + xs / fs) := by
  grind

/-- For one backing neighbour and gs > 0, the derivative of the stationary rate 1/⟨u⟩ − gs with respect to gs equals ⟨u²⟩/⟨u⟩² − 1, where ⟨u⟩ = (1 − xs)/(1 + gs) + xs/(fs + gs). -/
theorem stationary_rate_derivative_in_renewal_rate_one_neighbour (xs fs gs : ℝ) (hxs : 0 < xs) (hfs : 0 < fs) (hgs : 0 < gs)
    (hne : (1 - xs) / (1 + gs) + xs / (fs + gs) ≠ 0)
    (hne1 : ((1 - xs) / (1 + gs) + xs / (fs + gs)) ^ 2 ≠ 0) :
    deriv (fun gs ↦ 1 / ((1 - xs) / (1 + gs) + xs / (fs + gs)) - gs) gs = ((1 - xs) / (1 + gs) ^ 2 + xs / (fs + gs) ^ 2) / ((1 - xs) / (1 + gs) + xs / (fs + gs)) ^ 2 - 1 := by
  have hder : HasDerivAt (fun gs ↦ 1 / ((1 - xs) / (1 + gs) + xs / (fs + gs)) - gs) _ gs :=
    ((hasDerivAt_const _ 1).fun_div (((hasDerivAt_const _ (1 - xs)).fun_div ((hasDerivAt_id' _).const_add 1) (by positivity)).fun_add ((hasDerivAt_const _ xs).fun_div ((hasDerivAt_id' _).const_add fs) (by positivity))) hne).fun_sub (hasDerivAt_id' _)
  rw [hder.deriv]
  ring

end ParallelAndSerialEtchRatesOf
